import Mathlib

/-!
# The accelerating Airy packet: Fourier phase and free rays

A free particle of mass m moves on a line according to the Schrödinger equation. For a constant B > 0, set ℓ = ħ^(2/3)/B and τ = mℓ²/ħ. In the theorems, s = x/ℓ is the scaled position, xi = t/τ the scaled time, and k the scaled wave number, with momentum p = ħk/ℓ. The symbol y is the shifted wave number k − xi/2. All four are real.

The initial wave function is the Airy function Ai(s), with spectrum exp(ik³/3). Free evolution gives the mode k the phase Φ = k³/3 − k²·xi/2 + k·s. This phase is stationary in k on the ray s = −k² + k·xi, a trajectory of constant momentum. The envelope of these rays is the caustic s = xi²/4. The theorems are algebraic identities for this phase and these rays.
-/

open Real

namespace TheAcceleratingAiryPacketFourierPhase

/-- With k = y + xi/2, the phase Φ equals y³/3 + y·(s − xi²/4), the phase of the Airy integral at the translated position s − xi²/4, plus the term xi·s/2 − xi³/12, which does not depend on y. -/
theorem fourier_phase_completed_cube (s xi y : ℝ) :
    (y + xi / 2) ^ 3 / 3 - (y + xi / 2) ^ 2 * xi / 2 + (y + xi / 2) * s = y ^ 3 / 3 + y * (s - xi ^ 2 / 4) + xi * s / 2 - xi ^ 3 / 12 := by
  ring

/-- At time xi, the position −k² + k·xi of the ray with wave number k equals the caustic position xi²/4 minus (k − xi/2)². -/
theorem ray_position_eq_caustic_minus_square (xi k : ℝ) :
    (-k ^ 2) + k * xi = xi ^ 2 / 4 - (k - xi / 2) ^ 2 := by
  ring

end TheAcceleratingAiryPacketFourierPhase
